import Mathlib

/-!
# Depth blocked by an inhibitor vapour in a cylindrical hole

An inhibitor vapour enters a deep cylindrical hole of diameter D and covers its side wall from the mouth downwards. The dose ends before the covering reaches the bottom. The flow is molecular, with cosine-law re-emission from the covered wall. Adsorption is irreversible, the boundary between covered and uncovered wall is thin, the covered section is much longer than D, and the gas in the hole holds few molecules compared with the wall.

FF is the number of molecules the vapour delivers to the mouth plane per unit area and time, tau the dose time, and NS the number of molecules per unit area of covered wall. zt is the covered depth without mouth resistance. N = FF·tau/NS is the dimensionless dose, and aN is the covered depth divided by D with mouth resistance, for isotropic gas just inside the mouth.
-/

open Real

namespace DepthBlockedByAnInhibitorVapour

/-- Without mouth resistance, the covered depth zt = D √(2 FF tau/(3 NS)) grows with the dose time tau such that the uptake rate of the wall, π D NS times the derivative of the depth, equals the flow π D³ FF/(3 zt) that reaches the boundary. -/
theorem wall_uptake_rate_eq_flow_to_boundary (D FF NS tau zt : ℝ) (hD : 0 < D) (hFF : 0 < FF) (hNS : 0 < NS) (htau : 0 < tau)
    (ezt : zt = D * √(2 * FF * tau / (3 * NS))) :
    π * D * NS * deriv (fun tau ↦ D * √(2 * FF * tau / (3 * NS))) tau = π * D ^ 3 * FF / (3 * zt) := by
  subst ezt
  have hder : HasDerivAt (fun tau ↦ D * √(2 * FF * tau / (3 * NS))) _ tau :=
    ((((hasDerivAt_id' _).const_mul (2 * FF)).div_const (3 * NS)).sqrt (by positivity)).const_mul D
  rw [hder.deriv]
  field_simp

/-- With mouth resistance, the relative depth aN = (√(16 + 6N) − 4)/3 satisfies the uptake balance: its derivative with respect to the dose N, multiplied by 1 + 3aN/4, equals 1/4. -/
theorem relative_depth_growth_with_mouth_resistance (N aN : ℝ) (hN : 0 < N) (eaN : aN = (√(16 + 6 * N) - 4) / 3) :
    deriv (fun N ↦ (√(16 + 6 * N) - 4) / 3) N * (1 + 3 * aN / 4) = 1 / 4 := by
  subst eaN
  have hder : HasDerivAt (fun N ↦ (√(16 + 6 * N) - 4) / 3) _ N :=
    (((((hasDerivAt_id' _).const_mul 6).const_add 16).sqrt (by positivity)).sub_const 4).div_const 3
  rw [hder.deriv]
  field_simp
  ring

/-- With mouth resistance, the relative depth aN = (√(16 + 6N) − 4)/3 and the dose N are related by (3/2) aN² + 4 aN = N. -/
theorem dose_eq_quadratic_in_relative_depth (N aN : ℝ) (hN : 0 < N) (eaN : aN = (√(16 + 6 * N) - 4) / 3) :
    3 * aN ^ 2 / 2 + 4 * aN = N := by
  subst eaN
  grind

end DepthBlockedByAnInhibitorVapour
